import Mathlib

/-!
# Matrix elements in the three-term recursion for Clebsch–Gordan coefficients

Two commuting angular momenta Ĵ₁, Ĵ₂ (units of ħ) have quantum numbers j1, j2. Their sum Ĵ has quantum number Jq (or Jp) and projection Mq. Write y = Jq(Jq+1), yp = Jp(Jp+1), dd = j1−j2, ss = j1+j2+1.

The matrix of Ĵ₁z between coupled states of fixed Mq gives the Clebsch–Gordan recursion in Jq. Its diagonal element is b(Jq) = Mq[y+j1(j1+1)−j2(j2+1)]/(2y). Its element a(Jq) between Jq and Jq−1 satisfies (4Jq²−1)a(Jq)² = uJ, where uJ = Q2/(4Jq²) and Q2 = (Jq²−Mq²)(Jq²−dd²)(ss²−Jq²). The double-commutator identities for Ĵ² and Ĵ₁z are premises; the theorems check algebraic steps in obtaining and applying these formulas.

For a donor with electron spin j1 = 1/2 and nuclear spin j2 = ff−1/2, the hyperfine levels are Jq = ff and ff−1, and Ĵ₁z is the electron's Ŝz.
-/

open Real

namespace MatrixElementsInTheThreeTerm

/-- For positive Jq and Jp, the factor (y − yp)² − 2(y + yp), which multiplies an off-diagonal element of Ĵ₁z in the identity for [Ĵ², [Ĵ², Ĵ₁z]], equals [(Jq + Jp + 1)² − 1][(Jq − Jp)² − 1]. -/
theorem selection_rule_factor_factorises (Jq Jp y yp : ℝ) (hJq : 0 < Jq) (hJp : 0 < Jp) (ey : y = Jq * (Jq + 1))
    (eyp : yp = Jp * (Jp + 1)) :
    (y - yp) ^ 2 - 2 * (y + yp) = ((Jq + Jp + 1) ^ 2 - 1) * ((Jq - Jp) ^ 2 - 1) := by
  subst eyp ey
  ring

/-- For positive Jq, j1 and j2, the closed form uJ minus the same expression at Jq + 1 equals ¼(2Jq + 1)[2y + 1 − ss² − dd² − Mq² + (Mq·dd·ss/y)²]. -/
theorem off_diagonal_closed_form_solves_difference_equation (Jq j1 j2 Mq dd ss Q2 uJ y : ℝ) (hJq : 0 < Jq) (hj1 : 0 < j1) (hj2 : 0 < j2)
    (edd : dd = j1 - j2) (ess : ss = j1 + j2 + 1)
    (eQ2 : Q2 = (Jq ^ 2 - Mq ^ 2) * (Jq ^ 2 - dd ^ 2) * (ss ^ 2 - Jq ^ 2))
    (euJ : uJ = Q2 / (4 * Jq ^ 2)) (ey : y = Jq * (Jq + 1)) :
    uJ - ((Jq + 1) ^ 2 - Mq ^ 2) * ((Jq + 1) ^ 2 - (j1 - j2) ^ 2) * ((j1 + j2 + 1) ^ 2 - (Jq + 1) ^ 2) / (4 * (Jq + 1) ^ 2) = (2 * Jq + 1) / 4 * (2 * y + 1 - ss ^ 2 - dd ^ 2 - Mq ^ 2 + (Mq * dd * ss / y) ^ 2) := by
  subst ey euJ eQ2 ess edd
  field_simp
  ring

/-- For j1 = 1/2 and j2 = ff − 1/2 with ff > 0, the formula for the diagonal element of Ŝz in the upper hyperfine level reduces to b(ff) = Mq/(2ff). -/
theorem electron_spin_diagonal_element_upper_level (ff Mq : ℝ) (hff : 0 < ff) :
    Mq * (ff * (ff + 1) + 1 / 2 * (1 / 2 + 1) - (ff - 1 / 2) * (ff - 1 / 2 + 1)) / (2 * (ff * (ff + 1))) = Mq / (2 * ff) := by
  field_simp
  ring

/-- For j1 = 1/2 and j2 = ff − 1/2 with ff > 0 and ff ≠ 1, the formula for the diagonal element of Ŝz in the lower hyperfine level reduces to b(ff − 1) = −Mq/(2ff). -/
theorem electron_spin_diagonal_element_lower_level (ff Mq : ℝ) (hff : 0 < ff) (hne : 2 * ((ff - 1) * (ff - 1 + 1)) ≠ 0) :
    Mq * ((ff - 1) * (ff - 1 + 1) + 1 / 2 * (1 / 2 + 1) - (ff - 1 / 2) * (ff - 1 / 2 + 1)) / (2 * ((ff - 1) * (ff - 1 + 1))) = (-Mq) / (2 * ff) := by
  grind

/-- For j1 = 1/2 and j2 = ff − 1/2 with ff > 0 and ff ≠ 1/2, the formula for the squared element of Ŝz between the two hyperfine levels reduces to a(ff)² = (1 − Mq²/ff²)/4. -/
theorem electron_spin_off_diagonal_element_squared (ff Mq : ℝ) (hff : 0 < ff) (hne : 4 * ff ^ 2 * (4 * ff ^ 2 - 1) ≠ 0) :
    (ff ^ 2 - Mq ^ 2) * (ff ^ 2 - (1 / 2 - (ff - 1 / 2)) ^ 2) * ((1 / 2 + (ff - 1 / 2) + 1) ^ 2 - ff ^ 2) / (4 * ff ^ 2 * (4 * ff ^ 2 - 1)) = (1 - Mq ^ 2 / ff ^ 2) / 4 := by
  grind

end MatrixElementsInTheThreeTerm
